import Mathlib

/-!
# Silicide fraction of a titanium film annealed on silicon in ammonia

A titanium film of thickness h on silicon is annealed in ammonia at constant temperature. Silicide consumes the metal from below and nitride from above. Both reactions start at time t = 0, both are parabolic until the fronts meet, and reacted titanium stays in its compound. The consumed depths, measured as thickness of original metal, are then a_S√t for silicide and a_N√t for nitride. The metal is used up when they add up to h, and the final fraction of the metal in silicide is f = a_S/(a_S + a_N) = 1/(1 + r). The theorems take this expression as given. In them, r is the ratio a_N/a_S of the nitride to the silicide rate coefficient, and x is a target value of the final silicide fraction f. The product r·df/dr is the derivative of f with respect to ln r.
-/

open Real

namespace SilicideFractionOfATitaniumFilm

/-- For a coefficient ratio r > 0, the final silicide fraction f = 1/(1 + r) satisfies r·df/dr = −f(1 − f). -/
theorem silicide_fraction_sensitivity_to_coefficient_ratio (r : ℝ) (hr : 0 < r) :
    r * deriv (fun r ↦ 1 / (1 + r)) r = (-(1 / (1 + r))) * (1 - 1 / (1 + r)) := by
  have hder : HasDerivAt (fun r ↦ 1 / (1 + r)) _ r :=
    (hasDerivAt_const _ 1).fun_div ((hasDerivAt_id' _).const_add 1) (by positivity)
  rw [hder.deriv]
  field_simp
  ring

/-- For a target fraction x > 0 with 1 + (1 − x)/x ≠ 0, substituting the coefficient ratio r = (1 − x)/x into the final silicide fraction 1/(1 + r) gives x. -/
theorem coefficient_ratio_gives_target_silicide_fraction (x : ℝ) (hx : 0 < x) (hne : 1 + (1 - x) / x ≠ 0) :
    1 / (1 + (1 - x) / x) = x := by
  field_simp
  ring

end SilicideFractionOfATitaniumFilm
